import Mathlib

/-!
# Chalcogen vacancies in MX₂: a competing compound and the pressure dependence

A metal chalcogenide MX₂ holds dilute, neutral, non-interacting X vacancies in equilibrium at fixed temperature and total pressure. Its Gibbs energy of formation per formula unit is gf < 0. The chemical potential of X relative to the element, Δμ_X, has the metal-rich limit gf/2. A competing compound with s1 < 2 atoms of X per M atom and Gibbs energy of formation gs per M atom imposes Δμ_X ≥ (gf − gs)/(2 − s1).

For an ideal-gas reservoir of X₂, y is the X₂ partial pressure divided by its value in equilibrium with elemental X. The thermal energy kT is tau, and w is the vacancy formation energy at the X-rich limit (y = 1). The formation energy is then w + tau·ln(y)/2, and the logarithm of the vacant fraction of X sites is −(w + tau·ln(y)/2)/tau. These expressions are taken as given.
-/

open Real

namespace ChalcogenVacanciesInMxACompeting

/-- For s1 > 0 and s1 ≠ 2, the bound (gf − gs)/(2 − s1) that a competing compound sets on the chalcogen potential, minus the metal-rich limit gf/2, equals (s1·gf/2 − gs)/(2 − s1). -/
theorem competing_compound_bound_minus_metal_rich_limit (s1 gf gs : ℝ) (hs1 : 0 < s1) (hne : 2 - s1 ≠ 0) :
    (gf - gs) / (2 - s1) - gf / 2 = (s1 * gf / 2 - gs) / (2 - s1) := by
  field_simp
  ring

/-- For positive tau, w and y, the pressure ratio y times the derivative with respect to y of −(w + tau·ln(y)/2)/tau equals −1/2. That is, the dilute vacant fraction has slope −1/2 against the X₂ pressure on logarithmic axes. -/
theorem log_vacant_fraction_slope_in_log_pressure_eq_neg_half (tau w y : ℝ) (htau : 0 < tau) (hw : 0 < w) (hy : 0 < y) :
    y * deriv (fun y ↦ (-(w + tau * log y / 2)) / tau) y = (-1) / 2 := by
  have hder : HasDerivAt (fun y ↦ (-(w + tau * log y / 2)) / tau) _ y :=
    (((((hasDerivAt_id' _).log (by positivity)).const_mul tau).div_const 2).const_add w).fun_neg.div_const tau
  rw [hder.deriv]
  field_simp

end ChalcogenVacanciesInMxACompeting
